import Mathlib

/-!
# Mean exposure to a process shift when only some lots are inspected

Lots leaving a scanner are inspected after independent, identically distributed positive integer gaps G, with mean m and variance v; y is the integer part of m. A process shift, independent of the gaps, persists until detected. Each inspection of an affected lot detects it independently with probability x. The exposure counts affected lots, including the first and the detecting one. For an evenly spread onset its mean is ((m²+v)/m+1)/2 + m(1−x)/x.

Alternatively, after an inspected, unaffected lot, each lot starts the shift with probability λ unless it has already begun; put s = 1−λ. In first_step_equation_solution, f = E[s^G] is the probability that a gap starting unaffected ends unaffected. In generating_function_for_gaps_two_and_three, x instead means s, and f is the probability of gap length 3.
-/

open Real

namespace MeanExposureToAProcessShift

/-- For positive gap variance, the expression for the mean exposure equals m(1/x − 1/2) + 1/2 plus the scatter term m·CV²/2, where CV² = v/m². -/
theorem mean_exposure_splits_into_rate_and_scatter (x m v : ℝ) (hx : 0 < x) (hm : 0 < m) (hv : 0 < v) :
    ((m ^ 2 + v) / m + 1) / 2 + m * (1 - x) / x = m * (1 / x - 1 / 2) + 1 / 2 + m * (v / m ^ 2) / 2 := by
  field_simp
  ring

/-- The expression v + m² − (2y + 1)m + y(y + 1), which is E[(G − y)(G − y − 1)] written in the mean and variance of the gap, equals v − (m − y)(1 − (m − y)). -/
theorem consecutive_product_moment_in_terms_of_variance (m v y : ℝ) (hm : 0 < m) (hv : 0 < v) (hy : 0 < y) :
    v + m ^ 2 - (2 * y + 1) * m + y * (y + 1) = v - (m - y) * (1 - (m - y)) := by
  ring

/-- For f ≠ 1, the value d₀ = m/(1 − f) + m(1 − x)/x satisfies the first-step equation d₀ = m + f·d₀ + (1 − f)(1 − x)·d₁ with d₁ = m/x. Here d₀ and d₁ stand for the mean number of further lots until detection, counted from an inspected, unaffected lot and from a missed detection respectively. -/
theorem first_step_equation_solution (x f m : ℝ) (hx : 0 < x) (hf : 0 < f) (hm : 0 < m) (hne : 1 - f ≠ 0) :
    m + f * (m / (1 - f) + m * (1 - x) / x) + (1 - f) * (1 - x) * m / x = m / (1 - f) + m * (1 - x) / x := by
  field_simp
  ring

/-- For gaps of 2 and 3 lots with probabilities 1 − f and f, the generating function (1 − f)x² + f·x³ equals x²(1 − (1 − x)f), where 1 − x is the onset probability per lot. -/
theorem generating_function_for_gaps_two_and_three (x f : ℝ) (hx : 0 < x) (hf : 0 < f) :
    (1 - f) * x ^ 2 + f * x ^ 3 = x ^ 2 * (1 - (1 - x) * f) := by
  ring

end MeanExposureToAProcessShift
